import Mathlib

/-!
# Bleaching Front of Light-Induced Methyl Loss in a Methylsilsesquioxane Film

Collimated light enters a fixed, non-scattering film with constant photon flux F0 just inside the surface. Methyl-bearing groups, initially at uniform number density c0, absorb with cross-section sg and lose their methyl with quantum yield q per absorbed photon. Groups without methyl do not absorb, except in the last theorem, where their cross-section is sr and their absorption removes no carbon.

x is the depth from the surface and t the exposure time. Fs and cs are the photon flux and the density of methyl-bearing groups at x and t, as given by the closed formulas. Td = q·sg·F0·t is the dimensionless surface dose, and y = sg·c0·x − Td is the scaled coordinate moving with speed q·F0/c0. u is the local dose, q·sg times the time integral of the flux at a given depth.
-/

open Real

namespace BleachingFrontOfLightInducedMethyl

/-- The depth derivative of the flux formula is −sg·cs·Fs. The flux thus falls with depth at the rate at which the methyl-bearing groups absorb photons per volume. -/
theorem flux_profile_satisfies_absorption_law (x t sg q F0 c0 Fs cs : ℝ) (hx : 0 < x) (ht : 0 < t) (hsg : 0 < sg) (hq : 0 < q)
    (hF0 : 0 < F0) (hc0 : 0 < c0) (hne : exp (sg * c0 * x) + exp (q * sg * F0 * t) - 1 ≠ 0)
    (eFs : Fs = F0 * exp (q * sg * F0 * t) / (exp (sg * c0 * x) + exp (q * sg * F0 * t) - 1))
    (ecs : cs = c0 * exp (sg * c0 * x) / (exp (sg * c0 * x) + exp (q * sg * F0 * t) - 1)) :
    deriv (fun x ↦ F0 * exp (q * sg * F0 * t) / (exp (sg * c0 * x) + exp (q * sg * F0 * t) - 1)) x = (-sg) * cs * Fs := by
  subst ecs eFs
  have hder : HasDerivAt (fun x ↦ F0 * exp (q * sg * F0 * t) / (exp (sg * c0 * x) + exp (q * sg * F0 * t) - 1)) _ x :=
    (hasDerivAt_const _ (F0 * exp (q * sg * F0 * t))).fun_div ((((hasDerivAt_id' _).const_mul (sg * c0)).exp.add_const (exp (q * sg * F0 * t))).sub_const 1) hne
  rw [hder.deriv]
  field_simp
  ring

/-- The time derivative of the density formula at fixed depth is −q·sg·cs·Fs, which is minus the quantum yield times the photons absorbed per volume and time. -/
theorem density_profile_satisfies_methyl_loss_law (x t sg q F0 c0 Fs cs : ℝ) (hx : 0 < x) (ht : 0 < t) (hsg : 0 < sg) (hq : 0 < q)
    (hF0 : 0 < F0) (hc0 : 0 < c0) (hne : exp (sg * c0 * x) + exp (q * sg * F0 * t) - 1 ≠ 0)
    (eFs : Fs = F0 * exp (q * sg * F0 * t) / (exp (sg * c0 * x) + exp (q * sg * F0 * t) - 1))
    (ecs : cs = c0 * exp (sg * c0 * x) / (exp (sg * c0 * x) + exp (q * sg * F0 * t) - 1)) :
    deriv (fun t ↦ c0 * exp (sg * c0 * x) / (exp (sg * c0 * x) + exp (q * sg * F0 * t) - 1)) t = (-q) * sg * cs * Fs := by
  subst ecs eFs
  have hder : HasDerivAt (fun t ↦ c0 * exp (sg * c0 * x) / (exp (sg * c0 * x) + exp (q * sg * F0 * t) - 1)) _ t :=
    (hasDerivAt_const _ (c0 * exp (sg * c0 * x))).fun_div ((((hasDerivAt_id' _).const_mul (q * sg * F0)).exp.const_add (exp (sg * c0 * x))).sub_const 1) hne
  rw [hder.deriv]
  field_simp
  ring

/-- At time zero the density formula gives the initial density c0 at every depth x > 0. -/
theorem density_profile_is_uniform_at_start (x sg q F0 c0 : ℝ) (hx : 0 < x) (hsg : 0 < sg) (hq : 0 < q) (hF0 : 0 < F0) (hc0 : 0 < c0)
    (hne : exp (sg * c0 * x) + exp (q * sg * F0 * 0) - 1 ≠ 0) :
    c0 * exp (sg * c0 * x) / (exp (sg * c0 * x) + exp (q * sg * F0 * 0) - 1) = c0 := by
  norm_num

/-- At depth zero the flux formula gives the entering flux F0 at every time t > 0. -/
theorem flux_profile_at_surface_is_entering_flux (t sg q F0 c0 : ℝ) (ht : 0 < t) (hsg : 0 < sg) (hq : 0 < q) (hF0 : 0 < F0) (hc0 : 0 < c0)
    (hne : exp (sg * c0 * 0) + exp (q * sg * F0 * t) - 1 ≠ 0) :
    F0 * exp (q * sg * F0 * t) / (exp (sg * c0 * 0) + exp (q * sg * F0 * t) - 1) = F0 := by
  norm_num

/-- The ratio of depleted to remaining groups, (exp Td − 1)·exp(−sg·c0·x), becomes (1 − exp(−Td))·exp(−y) when sg·c0·x is written as Td + y. -/
theorem depletion_term_in_moving_coordinate (Td y : ℝ) (hTd : 0 < Td) (hy : 0 < y) :
    (exp Td - 1) * exp (-(Td + y)) = (1 - exp (-Td)) * exp (-y) := by
  simp only [Real.exp_add, Real.exp_sub, Real.exp_neg]
  field_simp

/-- With residual absorption, the expression for the depth gradient of the local dose is differentiated with respect to that dose u. The result is minus the absorption coefficient of a film whose methyl-bearing groups have density c0·exp(−u). -/
theorem dose_gradient_derivative_with_residual_absorption (sg sr c0 u : ℝ) (hsg : 0 < sg) (hsr : 0 < sr) (hc0 : 0 < c0) (hu : 0 < u) :
    deriv (fun u ↦ (-(sg - sr)) * c0 * (1 - exp (-u)) - sr * c0 * u) u = -(sg * c0 * exp (-u) + sr * (c0 - c0 * exp (-u))) := by
  have hder : HasDerivAt (fun u ↦ (-(sg - sr)) * c0 * (1 - exp (-u)) - sr * c0 * u) _ u :=
    (((hasDerivAt_id' _).fun_neg.exp.const_sub 1).const_mul ((-(sg - sr)) * c0)).fun_sub ((hasDerivAt_id' _).const_mul (sr * c0))
  rw [hder.deriv]
  ring

end BleachingFrontOfLightInducedMethyl
